import Mathlib

/-!
# Channel cracking of an AlGaN barrier with an oxidised surface

A c-plane AlGaN barrier under equal in-plane strains x has a traction-free top and a fixed electric field f along +c, its outward normal. The out-of-plane strain is y, with value ysol at the free surface. Stiffnesses are a11, a12, a13, a33; piezoelectric stress constants are p31, p33. The enthalpy density omits the purely dielectric term.

A channel crack of depth a runs through the barrier. Oxidation lowers the fracture energy at depth z to gi − dg·exp(−z/ls): gi is the unoxidised value, dg the reduction at the surface, ls the decay depth. Its integral from the surface to depth a is wa.

For a full-depth channel, qs is the fractional reduction of the fracture energy averaged over the thickness, t0 the threshold stress at qs = 0, tm the misfit stress, and ks = p33·a13/a33 − p31 the in-plane stress per unit field. The critical field is (t0·√(1 − qs) − tm)/ks.
-/

open Real

namespace ChannelCrackingOfAnAlganBarrier

/-- At the out-of-plane strain ysol = (p33·f − 2·a13·x)/a33, the derivative of the enthalpy density with respect to the out-of-plane strain, which is the normal stress, is zero. -/
theorem normal_stress_zero_at_free_surface_strain (a11 a12 a13 a33 p33 x f p31 ysol : ℝ) (ha11 : 0 < a11) (ha12 : 0 < a12) (ha13 : 0 < a13)
    (ha33 : 0 < a33) (hp33 : 0 < p33) (hx : 0 < x) (hf : 0 < f)
    (eysol : ysol = (p33 * f - 2 * a13 * x) / a33) :
    deriv (fun y ↦ (a11 + a12) * x ^ 2 + a33 * y ^ 2 / 2 + 2 * a13 * x * y - (2 * p31 * x + p33 * y) * f) ysol = 0 := by
  subst eysol
  have hder : HasDerivAt (fun y ↦ (a11 + a12) * x ^ 2 + a33 * y ^ 2 / 2 + 2 * a13 * x * y - (2 * p31 * x + p33 * y) * f) _ ((p33 * f - 2 * a13 * x) / a33) :=
    ((((((hasDerivAt_id' _).fun_pow 2).const_mul a33).div_const 2).const_add ((a11 + a12) * x ^ 2)).fun_add ((hasDerivAt_id' _).const_mul (2 * a13 * x))).fun_sub ((((hasDerivAt_id' _).const_mul p33).const_add (2 * p31 * x)).mul_const f)
  rw [hder.deriv]
  grind

/-- With the out-of-plane strain set by the free surface, half the derivative of the enthalpy density with respect to the common in-plane strain x is the in-plane stress, a misfit term proportional to x plus a piezoelectric term proportional to f. -/
theorem in_plane_stress_with_free_surface (a11 a12 a13 a33 p33 x f p31 : ℝ) (ha11 : 0 < a11) (ha12 : 0 < a12) (ha13 : 0 < a13)
    (ha33 : 0 < a33) (hp33 : 0 < p33) (hx : 0 < x) (hf : 0 < f) :
    deriv (fun x ↦ (a11 + a12) * x ^ 2 + a33 * ((p33 * f - 2 * a13 * x) / a33) ^ 2 / 2 + 2 * a13 * x * ((p33 * f - 2 * a13 * x) / a33) - (2 * p31 * x + p33 * ((p33 * f - 2 * a13 * x) / a33)) * f) x / 2 = (a11 + a12 - 2 * a13 ^ 2 / a33) * x + (p33 * a13 / a33 - p31) * f := by
  have hder : HasDerivAt (fun x ↦ (a11 + a12) * x ^ 2 + a33 * ((p33 * f - 2 * a13 * x) / a33) ^ 2 / 2 + 2 * a13 * x * ((p33 * f - 2 * a13 * x) / a33) - (2 * p31 * x + p33 * ((p33 * f - 2 * a13 * x) / a33)) * f) _ x :=
    (((((hasDerivAt_id' _).fun_pow 2).const_mul (a11 + a12)).fun_add (((((((hasDerivAt_id' _).const_mul (2 * a13)).const_sub (p33 * f)).div_const a33).fun_pow 2).const_mul a33).div_const 2)).fun_add (((hasDerivAt_id' _).const_mul (2 * a13)).fun_mul ((((hasDerivAt_id' _).const_mul (2 * a13)).const_sub (p33 * f)).div_const a33))).fun_sub ((((hasDerivAt_id' _).const_mul (2 * p31)).fun_add (((((hasDerivAt_id' _).const_mul (2 * a13)).const_sub (p33 * f)).div_const a33).const_mul p33)).mul_const f)
  rw [hder.deriv]
  grind

/-- For the exponential oxidation profile, the derivative with respect to crack depth a of the integrated fracture energy divided by a² is (a times the local fracture energy at depth a, minus 2·wa)/a³. -/
theorem deriv_integrated_fracture_energy_div_depth_sq (a gi dg ls wa : ℝ) (ha : 0 < a) (hgi : 0 < gi) (hdg : 0 < dg) (hls : 0 < ls)
    (ewa : wa = gi * a - dg * ls * (1 - exp ((-a) / ls))) :
    deriv (fun a ↦ (gi * a - dg * ls * (1 - exp ((-a) / ls))) / a ^ 2) a = (a * (gi - dg * exp ((-a) / ls)) - 2 * wa) / a ^ 3 := by
  subst ewa
  have hder : HasDerivAt (fun a ↦ (gi * a - dg * ls * (1 - exp ((-a) / ls))) / a ^ 2) _ a :=
    (((hasDerivAt_id' _).const_mul gi).fun_sub ((((hasDerivAt_id' _).fun_neg.div_const ls).exp.const_sub 1).const_mul (dg * ls))).fun_div ((hasDerivAt_id' _).fun_pow 2) (by positivity)
  rw [hder.deriv]
  field_simp
  ring

/-- The derivative of the critical field with respect to the mean fractional reduction qs of the fracture energy, taken at qs = 0, is −t0/(2·ks). -/
theorem deriv_critical_field_at_zero_oxidation (t0 tm ks : ℝ) (ht0 : 0 < t0) (htm : 0 < tm) (hks : 0 < ks) :
    deriv (fun qs ↦ (t0 * √(1 - qs) - tm) / ks) 0 = (-t0) / (2 * ks) := by
  have hder : HasDerivAt (fun qs ↦ (t0 * √(1 - qs) - tm) / ks) _ 0 :=
    (((((hasDerivAt_id' _).const_sub 1).sqrt (by positivity)).const_mul t0).sub_const tm).div_const ks
  rw [hder.deriv]
  ring

end ChannelCrackingOfAnAlganBarrier
